import Mathlib

/-!
# Diffraction from coarsening islands: ring profile, slit signal and recovery exponent

Islands on a half-covered two-level surface coarsen at conserved coverage, with length scale L ∝ tⁿ. Scattering is kinematic and out of phase. In the continuum limit, the height correlation at distance r is assumed to be f(x) = (1 − x/2)e⁻ˣ, with x = r/L.

The diffuse intensity is L²F(u), where F is the two-dimensional Fourier transform of f, u = QL, and Q is the in-plane distance from the specular rod; Fm is F(u). Integrating this intensity with dQ_y/(2π) gives L·G(v), where v = Q_x·L; Gm is G(v). The two-term expressions for F and G are taken as given.

A slit |Q_x| ≤ w spanning all Q_y records the signal Psl = (1/π)∫G(v)dv, integrated from 0 to ss = wL. The symbol bs is β/n, where β = d ln Psl/d ln t is the recovery exponent.
-/

open Real

namespace DiffractionFromCoarseningIslandsRingProfile

/-- For u > 0, the two terms of the diffuse profile, 2π[1/(1 + u²)^(3/2) − (2 − u²)/(2(1 + u²)^(5/2))], combine to F(u) = 3πu²/(1 + u²)^(5/2). -/
theorem ring_profile_closed_form (u Fm : ℝ) (hu : 0 < u) (eFm : Fm = 3 * π * u ^ 2 / (√(1 + u ^ 2)) ^ 5) :
    2 * π * (1 / (√(1 + u ^ 2)) ^ 3 - (2 - u ^ 2) / (2 * (√(1 + u ^ 2)) ^ 5)) = Fm := by
  subst eFm
  field_simp
  rw [Real.sq_sqrt (by positivity)]
  ring

/-- For v > 0, the two terms of the profile integrated over one direction, 2/(1 + v²) − (1 − v²)/(1 + v²)², combine to G(v) = (1 + 3v²)/(1 + v²)². -/
theorem line_integrated_profile_closed_form (v Gm : ℝ) (hv : 0 < v) (eGm : Gm = (1 + 3 * v ^ 2) / (1 + v ^ 2) ^ 2) :
    2 / (1 + v ^ 2) - (1 - v ^ 2) / (1 + v ^ 2) ^ 2 = Gm := by
  subst eGm
  field_simp
  ring

/-- For scaled slit half-width ss > 0, the derivative of the slit signal [2 arctan ss − ss/(1 + ss²)]/π with respect to ss is G(ss)/π = (1 + 3ss²)/(π(1 + ss²)²). -/
theorem slit_signal_derivative_eq_line_profile_div_pi (ss : ℝ) (hss : 0 < ss) :
    deriv (fun ss ↦ (2 * arctan ss - ss / (1 + ss ^ 2)) / π) ss = (1 + 3 * ss ^ 2) / (1 + ss ^ 2) ^ 2 / π := by
  have hder : HasDerivAt (fun ss ↦ (2 * arctan ss - ss / (1 + ss ^ 2)) / π) _ ss :=
    (((hasDerivAt_id' _).arctan.const_mul 2).fun_sub ((hasDerivAt_id' _).fun_div (((hasDerivAt_id' _).fun_pow 2).const_add 1) (by positivity))).div_const π
  rw [hder.deriv]
  field_simp
  ring

/-- For ss > 0 and a nonzero slit signal Psl = [2 arctan ss − ss/(1 + ss²)]/π, the logarithmic slope ss·(dPsl/dss)/Psl equals bs = ss·G(ss)/(π·Psl), with G(ss) = (1 + 3ss²)/(1 + ss²)². -/
theorem slit_signal_logarithmic_slope (ss Psl bs : ℝ) (hss : 0 < ss) (hne : π * Psl ≠ 0) (hne1 : Psl ≠ 0)
    (ePsl : Psl = (2 * arctan ss - ss / (1 + ss ^ 2)) / π)
    (ebs : bs = ss * ((1 + 3 * ss ^ 2) / (1 + ss ^ 2) ^ 2) / (π * Psl)) :
    ss * deriv (fun ss ↦ (2 * arctan ss - ss / (1 + ss ^ 2)) / π) ss / Psl = bs := by
  subst ebs ePsl
  have hder : HasDerivAt (fun ss ↦ (2 * arctan ss - ss / (1 + ss ^ 2)) / π) _ ss :=
    (((hasDerivAt_id' _).arctan.const_mul 2).fun_sub ((hasDerivAt_id' _).fun_div (((hasDerivAt_id' _).fun_pow 2).const_add 1) (by positivity))).div_const π
  rw [hder.deriv]
  field_simp
  ring

end DiffractionFromCoarseningIslandsRingProfile
